import Mathlib

/-!
# Bending stiffness of two dies joined by a shear-compliant film

Two equal elastic dies, joined by a thin film, bend cylindrically as Kirchhoff plates into the common small deflection w0·sin(qx). The film stores only shear energy, and its thickness is neglected. Each die has thickness hh, plane-strain modulus Em and bending stiffness Ds per unit width. Kc is the film's slip per shear stress, and xis = Em·hh·Kc·q²/2. The mid-planes move along x by us·cos(qx) (upper die) and −us·cos(qx) (lower die). Deff is the stack's bending stiffness per unit width.

When the film compliance Ks is inferred, a is the stiffness of one die, b that of the stack, rs = b/(2a) and As = 3·rs/((rs − 1)(4 − rs)). Finally, s is xis at one wavelength, and ratio is the stack stiffness there divided by that at half the wavelength.
-/

open Real

namespace BendingStiffnessOfTwoDiesJoined

/-- For us = −hh·q·w0/(2(1 + xis)), the mean stretching energy of the dies and the mean shear energy of the film, both per area, add up to Em·hh³·q⁴·w0²/(8(1 + xis)). -/
theorem stretching_plus_shear_energy (q hh Em Kc w0 xis us : ℝ) (hq : 0 < q) (hhh : 0 < hh) (hEm : 0 < Em) (hKc : 0 < Kc)
    (hw0 : 0 < w0) (exis : xis = Em * hh * Kc * q ^ 2 / 2)
    (eus : us = (-hh) * q * w0 / (2 * (1 + xis))) :
    Em * hh * q ^ 2 * us ^ 2 / 2 + (2 * us + hh * q * w0) ^ 2 / (4 * Kc) = Em * hh ^ 3 * q ^ 4 * w0 ^ 2 / (8 * (1 + xis)) := by
  subst eus exis
  field_simp
  ring

/-- For the same us, the mean elastic energy per area, multiplied by 4/(q⁴·w0²), equals the stack stiffness Deff = 2·Ds·(1 + 3/(1 + xis)). -/
theorem effective_stiffness_from_mean_energy (q hh Em Kc w0 Ds xis Deff us : ℝ) (hq : 0 < q) (hhh : 0 < hh) (hEm : 0 < Em)
    (hKc : 0 < Kc) (hw0 : 0 < w0) (eDs : Ds = Em * hh ^ 3 / 12)
    (exis : xis = Em * hh * Kc * q ^ 2 / 2) (eDeff : Deff = 2 * Ds * (1 + 3 / (1 + xis)))
    (eus : us = (-hh) * q * w0 / (2 * (1 + xis))) :
    4 * (Em * hh ^ 3 / 12 * q ^ 4 * w0 ^ 2 / 2 + Em * hh * q ^ 2 * us ^ 2 / 2 + (2 * us + hh * q * w0) ^ 2 / (4 * Kc)) / (q ^ 4 * w0 ^ 2) = Deff := by
  subst eus eDeff exis eDs
  field_simp
  ring

/-- The logarithmic derivative of the inferred film compliance with respect to the stack stiffness is −As, with the single-die stiffness, the die thickness and q held fixed. -/
theorem log_deriv_compliance_wrt_stack_stiffness (q hh a b rs As Ks : ℝ) (hq : 0 < q) (hhh : 0 < hh) (ha : 0 < a) (hb : 0 < b)
    (hne : (rs - 1) * (4 - rs) ≠ 0) (hne1 : b - 2 * a ≠ 0) (hne2 : Ks ≠ 0)
    (ers : rs = b / (2 * a)) (eAs : As = 3 * rs / ((rs - 1) * (4 - rs)))
    (eKs : Ks = (8 * a - b) / (b - 2 * a) * hh ^ 2 / (6 * a * q ^ 2)) :
    b * deriv (fun b ↦ (8 * a - b) / (b - 2 * a) * hh ^ 2 / (6 * a * q ^ 2)) b / Ks = -As := by
  subst eKs eAs ers
  have hder : HasDerivAt (fun b ↦ (8 * a - b) / (b - 2 * a) * hh ^ 2 / (6 * a * q ^ 2)) _ b :=
    ((((hasDerivAt_id' _).const_sub (8 * a)).fun_div ((hasDerivAt_id' _).sub_const (2 * a)) hne1).mul_const (hh ^ 2)).div_const (6 * a * q ^ 2)
  rw [hder.deriv]
  field_simp
  ring

/-- The logarithmic derivative of the inferred film compliance with respect to the die thickness is 2, with both stiffnesses and q held fixed. -/
theorem log_deriv_compliance_wrt_die_thickness (q hh a b Ks : ℝ) (hq : 0 < q) (hhh : 0 < hh) (ha : 0 < a) (hb : 0 < b)
    (hne : b - 2 * a ≠ 0) (hne1 : Ks ≠ 0)
    (eKs : Ks = (8 * a - b) / (b - 2 * a) * hh ^ 2 / (6 * a * q ^ 2)) :
    hh * deriv (fun hh ↦ (8 * a - b) / (b - 2 * a) * hh ^ 2 / (6 * a * q ^ 2)) hh / Ks = 2 := by
  subst eKs
  have hder : HasDerivAt (fun hh ↦ (8 * a - b) / (b - 2 * a) * hh ^ 2 / (6 * a * q ^ 2)) _ hh :=
    (((hasDerivAt_id' _).fun_pow 2).const_mul ((8 * a - b) / (b - 2 * a))).div_const (6 * a * q ^ 2)
  rw [hder.deriv]
  grind

/-- The sensitivity factor As differs from 3 by 3(rs − 2)²/((rs − 1)(4 − rs)). -/
theorem sensitivity_minus_three (a b rs As : ℝ) (ha : 0 < a) (hb : 0 < b) (hne : (rs - 1) * (4 - rs) ≠ 0)
    (ers : rs = b / (2 * a)) (eAs : As = 3 * rs / ((rs - 1) * (4 - rs))) :
    As - 3 = 3 * (rs - 2) ^ 2 / ((rs - 1) * (4 - rs)) := by
  subst eAs ers
  grind

/-- When halving the wavelength changes s to 4s, the stack stiffness at the full wavelength divided by that at half the wavelength is (4 + s)(1 + 4s)/(4(1 + s)²). -/
theorem stiffness_ratio_at_half_wavelength (s ratio : ℝ) (hs : 0 < s) (eratio : ratio = (4 + s) * (1 + 4 * s) / (4 * (1 + s) ^ 2)) :
    (1 + 3 / (1 + s)) / (1 + 3 / (1 + 4 * s)) = ratio := by
  subst eratio
  field_simp
  ring

/-- The ratio of the two stack stiffnesses is unchanged when s is replaced by 1/s. -/
theorem stiffness_ratio_invariant_under_inversion (s ratio : ℝ) (hs : 0 < s) (eratio : ratio = (4 + s) * (1 + 4 * s) / (4 * (1 + s) ^ 2)) :
    (4 + 1 / s) * (1 + 4 * (1 / s)) / (4 * (1 + 1 / s) ^ 2) = ratio := by
  subst eratio
  field_simp
  ring

end BendingStiffnessOfTwoDiesJoined
